import Mathlib

/-!
# Resist deprotection with acid shared between protected and product sites

During a bake at constant temperature and volume, a catalytic acid cleaves protected sites in a resist. Each cleavage makes one product site and releases the acid. The acid is uniform, is not lost, and binds only to these two kinds of site, in equilibrium that is fast compared with cleavage. It is scarce: A·w ≪ 1 and B·w ≪ 1.

A and B are the association constants of the acid with one protected site and with one product site. v is the initial concentration of protected sites, w the total acid concentration (free plus bound), q the first-order cleavage constant of a bound protected site, tau the bake time, and u the fraction of protected sites remaining. Equal binding means that product sites also have the association constant A.
-/

open Real

namespace ResistDeprotectionWithAcidSharedBetween

/-- For equal binding, the time derivative of the exponentially decaying concentration of protected sites is −q·A·w/(1 + A·v) times that concentration. -/
theorem deriv_equal_binding_decay (A v w tau q : ℝ) (hA : 0 < A) (hv : 0 < v) (hw : 0 < w) (htau : 0 < tau) (hq : 0 < q) :
    deriv (fun tau ↦ v * exp ((-q) * A * w * tau / (1 + A * v))) tau = (-q) * A * w * v * exp ((-q) * A * w * tau / (1 + A * v)) / (1 + A * v) := by
  have hder : HasDerivAt (fun tau ↦ v * exp ((-q) * A * w * tau / (1 + A * v))) _ tau :=
    (((hasDerivAt_id' _).const_mul ((-q) * A * w)).div_const (1 + A * v)).exp.const_mul v
  rw [hder.deriv]
  ring

/-- Take the bake time to reach the remaining fraction u, multiplied by q·A·w. Its expression for equal binding minus its expression for association constants A and B is (A − B)·v·(ln(1/u) − (1 − u)). -/
theorem scaled_bake_time_difference (A B u v : ℝ) (hA : 0 < A) (hB : 0 < B) (hu : 0 < u) (hv : 0 < v) :
    (1 + A * v) * log (1 / u) - (1 + B * v) * log (1 / u) - (A - B) * v * (1 - u) = (A - B) * v * (log (1 / u) - (1 - u)) := by
  ring

end ResistDeprotectionWithAcidSharedBetween
